import Mathlib

/-!
# Level shifts for two equivalent overlapping functions and two-centre integrals of H₂⁺

Two normalised, symmetry-equivalent functions χ₁, χ₂ have a Hamiltonian matrix H with diagonal elements a and off-diagonal elements b, and an overlap matrix S with off-diagonal elements t. The roots of Hc = ESc are (a+b)/(1+t) (symmetric level) and (a−b)/(1−t) (antisymmetric level). The off-diagonal element of the Löwdin-orthogonalised Hamiltonian S^(−1/2)·H·S^(−1/2) is bt2 = (b−ta)/(1−t²).

For H₂⁺ in atomic units, χ₁ and χ₂ are hydrogen 1s functions on two fixed protons r Bohr radii apart. A0, A1, A2 are the integrals of ξᵐ·exp(−rξ) over ξ from 1 to ∞ for m = 0, 1, 2. Prolate spheroidal coordinates give the overlap as (r³/2)(A2−A0/3) and the resonance integral ⟨χ₁|1/r₁|χ₂⟩ as r²·A1, where r₁ is the electron's distance from proton 1.

These expressions and the closed forms of A0, A1, A2 are taken as given; the theorems prove the subsequent algebra.
-/

open Real

namespace LevelShiftsForTwoEquivalentOverlapping

/-- For positive overlap t with t² ≠ 1, the symmetric level (a+b)/(1+t) minus the diagonal element a equals (1−t) times the orthogonalised off-diagonal element bt2. -/
theorem symmetric_level_shift (a b t bt2 : ℝ) (ht : 0 < t) (hne : 1 - t ^ 2 ≠ 0)
    (ebt2 : bt2 = (b - t * a) / (1 - t ^ 2)) :
    (a + b) / (1 + t) - a = (1 - t) * bt2 := by
  subst ebt2
  field_simp
  ring

/-- For positive overlap t with t² ≠ 1, the antisymmetric level (a−b)/(1−t) minus the diagonal element a equals −(1+t) times the orthogonalised off-diagonal element bt2. -/
theorem antisymmetric_level_shift (a b t bt2 : ℝ) (ht : 0 < t) (hne : 1 - t ^ 2 ≠ 0) (hne1 : 1 - t ≠ 0)
    (ebt2 : bt2 = (b - t * a) / (1 - t ^ 2)) :
    (a - b) / (1 - t) - a = (-(1 + t)) * bt2 := by
  subst ebt2
  field_simp
  ring

/-- For a proton separation r > 0 and the given closed forms of A0 and A2, the expression (r³/2)(A2−A0/3) for the overlap of the two 1s functions equals exp(−r)(1+r+r²/3). -/
theorem overlap_from_auxiliary_integrals (r A0 A2 : ℝ) (hr : 0 < r) (eA0 : A0 = exp (-r) / r)
    (eA2 : A2 = exp (-r) * (1 / r + 2 / r ^ 2 + 2 / r ^ 3)) :
    r ^ 3 / 2 * (A2 - A0 / 3) = exp (-r) * (1 + r + r ^ 2 / 3) := by
  subst eA2 eA0
  field_simp
  ring

/-- For a proton separation r > 0 and the given closed form of A1, the expression r²·A1 for the resonance integral ⟨χ₁|1/r₁|χ₂⟩ equals exp(−r)(1+r). -/
theorem resonance_integral_from_auxiliary_integral (r A1 : ℝ) (hr : 0 < r) (eA1 : A1 = exp (-r) * (1 / r + 1 / r ^ 2)) :
    r ^ 2 * A1 = exp (-r) * (1 + r) := by
  subst eA1
  field_simp
  ring

end LevelShiftsForTwoEquivalentOverlapping
